import Mathlib

/-!
# Fringe drift and group path difference in a two-arm Mach–Zehnder filter

A Mach–Zehnder filter has two arms with lengths d1 and d2 at a reference temperature. Both arms are warmed by t from there, and a fringe of fixed order is followed. Let x be the frequency divided by the frequency of this fringe at t = 0. In the model used, arm i has the effective index gᵢ + sᵢ·t − (gᵢ − pᵢ)/x and the length dᵢ·(1 + ex·t).

Thus p1 and p2 are the effective indices of the guided modes at t = 0 and x = 1, and g1 and g2 are their group indices at t = 0. The thermo-optic coefficients s1 and s2 are the derivatives of the effective indices with respect to temperature at fixed frequency, and ex is the linear expansion coefficient common to both arms.
-/

open Real

namespace FringeDriftAndGroupPathDifference

/-- If the second arm has the length d1·s1/s2, so that the products of thermo-optic coefficient and length are equal in both arms, the group path difference is d1·s1·(g1/s1 − g2/s2). -/
theorem group_path_difference_of_balanced_thermo_optic_terms (g1 g2 s1 s2 d1 : ℝ) (hg1 : 0 < g1) (hg2 : 0 < g2) (hs1 : 0 < s1) (hs2 : 0 < s2)
    (hd1 : 0 < d1) :
    g1 * d1 - g2 * (d1 * s1 / s2) = d1 * s1 * (g1 / s1 - g2 / s2) := by
  field_simp

/-- For a nonzero group path difference g1·d1 − g2·d2, the relative frequency of the fringe, written as a function of t, has the derivative −((s1 + ex·p1)·d1 − (s2 + ex·p2)·d2)/(g1·d1 − g2·d2) at t = 0. -/
theorem relative_fringe_drift_with_thermal_expansion (g1 g2 p1 p2 s1 s2 d1 d2 ex : ℝ) (hg1 : 0 < g1) (hg2 : 0 < g2) (hp1 : 0 < p1)
    (hp2 : 0 < p2) (hs1 : 0 < s1) (hs2 : 0 < s2) (hd1 : 0 < d1) (hd2 : 0 < d2) (hex : 0 < ex)
    (hne : (g1 + s1 * 0) * d1 - (g2 + s2 * 0) * d2 ≠ 0) (hne1 : 1 + ex * 0 ≠ 0)
    (hne2 : g1 * d1 - g2 * d2 ≠ 0) :
    deriv (fun t ↦ ((p1 * d1 - p2 * d2) / (1 + ex * t) + (g1 - p1) * d1 - (g2 - p2) * d2) / ((g1 + s1 * t) * d1 - (g2 + s2 * t) * d2)) 0 = (-((s1 + ex * p1) * d1 - (s2 + ex * p2) * d2)) / (g1 * d1 - g2 * d2) := by
  have hder : HasDerivAt (fun t ↦ ((p1 * d1 - p2 * d2) / (1 + ex * t) + (g1 - p1) * d1 - (g2 - p2) * d2) / ((g1 + s1 * t) * d1 - (g2 + s2 * t) * d2)) _ 0 :=
    ((((hasDerivAt_const _ (p1 * d1 - p2 * d2)).fun_div (((hasDerivAt_id' _).const_mul ex).const_add 1) (by positivity)).add_const ((g1 - p1) * d1)).sub_const ((g2 - p2) * d2)).fun_div (((((hasDerivAt_id' _).const_mul s1).const_add g1).mul_const d1).fun_sub ((((hasDerivAt_id' _).const_mul s2).const_add g2).mul_const d2)) (by positivity)
  rw [hder.deriv]
  grind

end FringeDriftAndGroupPathDifference
